import Mathlib

/-!
# Rotating vibrator in a Dunham potential: algebra of the high-temperature correction to the partition function

A diatomic molecule vibrates and rotates in the potential V = a₀ξ²(1 + p1·ξ + p2·ξ²), where ξ = (r − rₑ)/rₑ is the relative displacement from the equilibrium bond length rₑ. The vibrational quantum ws and the rotational constant Bs are energies, a₀ = ws²/(4·Bs), and gs = Bs/ws. Further, v is the vibrational quantum number and js = J(J+1) for rotational quantum number J; both are treated as positive reals.

With n = v + ½, the levels are E = ws·n − ws·x·n² + (Bs − α·n)·js − D·js². Taken as given are the leading-order constants x = gs·(15·p1²/8 − 3·p2/2) and δ = α/Bs = −6·gs·(1 + p1), and two first-order relative corrections to the rigid-rotor, harmonic-oscillator partition function at high temperature: (2x + δ + 8·gs)/u from the level sum, and (2·gs/u)·(1 − 3·p1 − 3·p2/2 + 15·p1²/8) from the classical phase integral, where u = ws/kT.
-/

open Real

namespace RotatingVibratorInADunhamPotential

/-- The second-order contributions of the cubic potential term, with the common factor ws·p1²·gs/2 removed, are −(9/8)[(v+1)³ − v³] for steps of one vibrational quantum and −[(v+1)(v+2)(v+3) − v(v−1)(v−2)]/24 for steps of three. They add up to −(15/4)(v + ½)² − 7/16. -/
theorem cubic_term_second_order_sum (v : ℝ) (hv : 0 < v) :
    (-9) * ((v + 1) ^ 3 - v ^ 3) / 8 - ((v + 1) * (v + 2) * (v + 3) - v * (v - 1) * (v - 2)) / 24 = (-15) * (v + 1 / 2) ^ 2 / 4 - 7 / 16 := by
  ring

/-- At the displacement ξ = 4·Bs²·js/ws², the harmonic potential ws²·ξ²/(4·Bs) plus the linear centrifugal term −2·Bs·js·ξ equals −4·Bs³·js²/ws². This is the level term −D·js² with D = 4·Bs³/ws². -/
theorem centrifugal_stretching_energy (Bs ws js : ℝ) (hBs : 0 < Bs) (hws : 0 < ws) (hjs : 0 < js) :
    ws ^ 2 * (4 * Bs ^ 2 * js / ws ^ 2) ^ 2 / (4 * Bs) - 2 * Bs * js * (4 * Bs ^ 2 * js / ws ^ 2) = (-4) * Bs ^ 3 * js ^ 2 / ws ^ 2 := by
  field_simp
  ring

/-- With x and δ expressed through the potential coefficients, the level-sum coefficient of 1/u, namely 2x + δ + 8·gs, equals the phase-integral coefficient 2·gs·(1 − 3·p1 − 3·p2/2 + 15·p1²/8). -/
theorem level_sum_correction_eq_phase_integral_correction (gs p1 p2 : ℝ) (hgs : 0 < gs) :
    2 * gs * (15 * p1 ^ 2 / 8 - 3 * p2 / 2) - 6 * gs * (1 + p1) + 8 * gs = 2 * gs * (1 - 3 * p1 - 3 * p2 / 2 + 15 * p1 ^ 2 / 8) := by
  ring

end RotatingVibratorInADunhamPotential
